import Mathlib

/-!
# Displaced wells and overlap exponent for the Ham factor of the T ⊗ e Jahn–Teller problem

An orbital triplet couples linearly to a doubly degenerate harmonic e vibration of frequency ω. In units of ħω, orbital i has the vibrational Hamiltonian hᵢ = (p² + q²)/2 − 1 + k nᵢ·q, with n₁ = (1/2, −√3/2), n₂ = (1/2, √3/2), n₃ = (−1, 0). Here q = (qa, qb) holds the dimensionless θ and ε coordinates, p is its momentum, and k is the dimensionless coupling constant, taken positive. g = k²/2 is the Jahn–Teller energy divided by ħω.

The Ham factor K(T₁) = K(T₂) is the overlap of the ground functions of two different wells. With |0⟩ the uncoupled vibrational vacuum and t the dimensionless imaginary time, define Zᵢⱼ = ⟨0|exp(−t hᵢ) exp(−t hⱼ)|0⟩; the overlap is the large-t limit of Zᵢⱼ/Zᵢᵢ. lnZii and lnZij denote ln Z for equal and different orbitals; their closed forms, obtained from Wick's theorem, are hypotheses.
-/

open Real

namespace DisplacedWellsAndOverlapExponentFor

/-- The harmonic potential plus the linear coupling for orbital 1 equals a parabola of the same curvature, centred at (−k/2, √3k/2) and lowered by k²/2. -/
theorem potential_is_displaced_parabola (k qa qb : ℝ) (hk : 0 < k) :
    (qa ^ 2 + qb ^ 2) / 2 + k * (qa / 2 - √3 * qb / 2) = ((qa + k / 2) ^ 2 + (qb - √3 * k / 2) ^ 2) / 2 - k ^ 2 / 2 := by
  grind

/-- The squared distances from a point (qa, qb) to the minima of wells 1 and 3 add up to twice its squared distance to their midpoint (k/4, √3k/4), plus the constant 3k²/2. -/
theorem sum_of_squared_distances_to_two_wells (k qa qb : ℝ) (hk : 0 < k) :
    (qa + k / 2) ^ 2 + (qb - √3 * k / 2) ^ 2 + (qa - k) ^ 2 + qb ^ 2 = 2 * ((qa - k / 4) ^ 2 + (qb - √3 * k / 4) ^ 2) + 3 * k ^ 2 / 2 := by
  grind

/-- Given the closed forms of ln Zᵢᵢ and of ln Zᵢⱼ for different orbitals, their difference ln Zᵢⱼ − ln Zᵢᵢ equals −(3g/2)(1 − exp(−t))². -/
theorem log_ratio_of_imaginary_time_amplitudes (t g lnZii lnZij : ℝ) (ht : 0 < t) (hg : 0 < g)
    (elnZii : lnZii = 2 * g * (t - 1 + exp (-t)) + g * (1 - exp (-t)) ^ 2)
    (elnZij : lnZij = 2 * g * (t - 1 + exp (-t)) - g * (1 - exp (-t)) ^ 2 / 2) :
    lnZij - lnZii = (-3) * g * (1 - exp (-t)) ^ 2 / 2 := by
  subst elnZij elnZii
  ring

end DisplacedWellsAndOverlapExponentFor
